import Mathlib

/-!
# Error propagation for a spin-torque switching threshold from ring-down data

A perpendicularly magnetised layer, treated as a single unit vector, absorbs z-polarised spins from a current. Its spin-torque field is proportional to the current density. Small precession about −z decays at rate a1 for current density +J₀ and at rate a2 for −J₀, each with independent standard error s1. The mean rate is Lx = (a1 + a2)/2, the half-difference is Dx = (a2 − a1)/2, and wx is the angular frequency of precession at zero current. The damping constant is alx = Lx/wx, and qx = 2alx²/(1 + alx²). With gyromagnetic ratio γ, the anisotropy field B satisfies γB = (1 + alx²)·wx, and the spin-torque field b at +J₀ satisfies γb = (1 + alx²)·Dx. The threshold current density for reversal, divided by J₀, is fJ = (a2 + a1)/(a2 − a1).
-/

open Real

namespace ErrorPropagationForASpinTorque

/-- The derivative of ln(γB) with respect to ln Lx, at fixed wx, is qx. -/
theorem anisotropy_field_relative_sensitivity_to_mean_decay_rate (Lx wx alx qx : ℝ) (hLx : 0 < Lx) (hwx : 0 < wx) (ealx : alx = Lx / wx)
    (eqx : qx = 2 * alx ^ 2 / (1 + alx ^ 2)) :
    Lx * deriv (fun Lx ↦ log ((1 + (Lx / wx) ^ 2) * wx)) Lx = qx := by
  subst eqx ealx
  have hder : HasDerivAt (fun Lx ↦ log ((1 + (Lx / wx) ^ 2) * wx)) _ Lx :=
    (((((hasDerivAt_id' _).div_const wx).fun_pow 2).const_add 1).mul_const wx).log (by positivity)
  rw [hder.deriv]
  grind

/-- The derivative of ln(γb) with respect to ln Lx, at fixed Dx and wx, is qx. -/
theorem spin_torque_field_relative_sensitivity_to_mean_decay_rate (Lx Dx wx alx qx : ℝ) (hLx : 0 < Lx) (hDx : 0 < Dx) (hwx : 0 < wx) (ealx : alx = Lx / wx)
    (eqx : qx = 2 * alx ^ 2 / (1 + alx ^ 2)) :
    Lx * deriv (fun Lx ↦ log ((1 + (Lx / wx) ^ 2) * Dx)) Lx = qx := by
  subst eqx ealx
  have hder : HasDerivAt (fun Lx ↦ log ((1 + (Lx / wx) ^ 2) * Dx)) _ Lx :=
    (((((hasDerivAt_id' _).div_const wx).fun_pow 2).const_add 1).mul_const Dx).log (by positivity)
  rw [hder.deriv]
  grind

/-- The derivative of ln(γb) with respect to ln wx, at fixed Lx and Dx, is −qx. -/
theorem spin_torque_field_relative_sensitivity_to_frequency (Lx Dx wx alx qx : ℝ) (hLx : 0 < Lx) (hDx : 0 < Dx) (hwx : 0 < wx) (ealx : alx = Lx / wx)
    (eqx : qx = 2 * alx ^ 2 / (1 + alx ^ 2)) :
    wx * deriv (fun wx ↦ log ((1 + (Lx / wx) ^ 2) * Dx)) wx = -qx := by
  subst eqx ealx
  have hder : HasDerivAt (fun wx ↦ log ((1 + (Lx / wx) ^ 2) * Dx)) _ wx :=
    (((((hasDerivAt_const _ Lx).fun_div (hasDerivAt_id' _) (by positivity)).fun_pow 2).const_add 1).mul_const Dx).log (by positivity)
  rw [hder.deriv]
  grind

/-- The first-order variance of the threshold ratio fJ, from independent errors s1 in the two decay rates, is fJ²·(s1²/2)·(1/Lx² + 1/Dx²). -/
theorem threshold_ratio_first_order_variance (a1 a2 s1 fJ : ℝ) (ha1 : 0 < a1) (ha2 : 0 < a2) (hs1 : 0 < s1) (hne : a2 - a1 ≠ 0)
    (hne1 : (a2 - a1) ^ 2 ≠ 0) (efJ : fJ = (a2 + a1) / (a2 - a1)) :
    ((deriv (fun a1 ↦ (a2 + a1) / (a2 - a1)) a1) ^ 2 + (deriv (fun a2 ↦ (a2 + a1) / (a2 - a1)) a2) ^ 2) * s1 ^ 2 = fJ ^ 2 * (s1 ^ 2 / 2) * (4 / (a1 + a2) ^ 2 + 4 / (a2 - a1) ^ 2) := by
  subst efJ
  have hder1 : HasDerivAt (fun a1 ↦ (a2 + a1) / (a2 - a1)) _ a1 :=
    ((hasDerivAt_id' _).const_add a2).fun_div ((hasDerivAt_id' _).const_sub a2) hne
  have hder2 : HasDerivAt (fun a2 ↦ (a2 + a1) / (a2 - a1)) _ a2 :=
    ((hasDerivAt_id' _).add_const a1).fun_div ((hasDerivAt_id' _).sub_const a1) hne
  rw [hder1.deriv, hder2.deriv]
  field_simp
  ring

end ErrorPropagationForASpinTorque
